import Mathlib

/-!
# Mass balance of the half-cycles in Pd atomic layer deposition

In atomic layer deposition of palladium, pulses of Pd(hfac)₂ and H₂ alternate. Growth is steady, and the assumed half-reactions per deposited Pd atom are (* marks surface species):

Pd(hfac)₂ + (2 − x) H* → Pd + x hfac* + (2 − x) Hhfac
x hfac* + H₂ → (2 − x) H* + x Hhfac

Here x is the number of hfac ligands per deposited Pd atom that stay on the surface after the metal pulse and are removed by H₂. M is the mass of a Pd atom, L that of an hfac ligand and eta that of a hydrogen atom.

The symbol q is the mass lost in the H₂ pulse divided by the mass gained in the metal pulse. The mass lost in the H₂ pulse divided by the net gain of the whole cycle is then q/(1 − q).
-/

open Real

namespace MassBalanceOfTheHalfCycles

/-- Per deposited Pd atom, the mass of Pd(hfac)₂ received minus the mass of Hhfac released in the metal pulse equals the mass of the Pd atom plus that of the x retained ligands, minus that of the 2 − x surface hydrogen atoms consumed. -/
theorem metal_pulse_net_mass_gain (M L eta x : ℝ) (hM : 0 < M) (hL : 0 < L) (heta : 0 < eta) (hx : 0 < x) :
    M + 2 * L - (2 - x) * (L + eta) = M + x * L - (2 - x) * eta := by
  ring

/-- Per deposited Pd atom, the mass of H₂ received minus the mass of Hhfac released in the H₂ pulse equals the mass of the 2 − x hydrogen atoms left on the surface minus that of the x ligands removed. -/
theorem hydrogen_pulse_net_mass_change (L eta x : ℝ) (hL : 0 < L) (heta : 0 < eta) (hx : 0 < x) :
    2 * eta - x * (L + eta) = (2 - x) * eta - x * L := by
  ring

/-- The ratio of the mass lost in the H₂ pulse to the net gain of the cycle, q/(1 − q), has the derivative 1/(1 − q)² with respect to q. -/
theorem deriv_loss_to_cycle_gain_ratio (q : ℝ) (hq : 0 < q) (hne : 1 - q ≠ 0) (hne1 : (1 - q) ^ 2 ≠ 0) :
    deriv (fun q ↦ q / (1 - q)) q = 1 / (1 - q) ^ 2 := by
  have hder : HasDerivAt (fun q ↦ q / (1 - q)) _ q :=
    (hasDerivAt_id' _).fun_div ((hasDerivAt_id' _).const_sub 1) hne
  rw [hder.deriv]
  ring

end MassBalanceOfTheHalfCycles
